import Mathlib

/-!
# Langmuir spreading pressure and coverage of oxygen on Ag(111)

A silver (111) face is in equilibrium with ideal O₂ gas at fixed temperature and fixed strain of the solid. Oxygen adsorbs either as molecules, one per site, or dissociatively as two adatoms, each on its own site. The sites are equivalent, hold at most one particle each, and there are no lateral interactions.

v is the O₂ pressure, and g is the adsorption constant of the layer in question, with the unit of an inverse pressure. The spreading pressure is the lowering of the surface free energy relative to the clean face. Divided by the number of sites per area and by kT, it is log(1 + g·v) for the molecular layer and log(1 + √(g·v)) for the dissociative one. The coverage, the occupied fraction of sites, is g·v/(1 + g·v) and √(g·v)/(1 + √(g·v)), respectively.
-/

open Real

namespace LangmuirSpreadingPressureAndCoverageOf

/-- For the molecular layer, the pressure times the pressure derivative of the reduced spreading pressure log(1 + g·v) equals the coverage. -/
theorem molecular_pressure_mul_deriv_spreading_eq_coverage (g v : ℝ) (hg : 0 < g) (hv : 0 < v) :
    v * deriv (fun v ↦ log (1 + g * v)) v = g * v / (1 + g * v) := by
  have hder : HasDerivAt (fun v ↦ log (1 + g * v)) _ v :=
    (((hasDerivAt_id' _).const_mul g).const_add 1).log (by positivity)
  rw [hder.deriv]
  ring

/-- For the dissociative layer, the pressure times the pressure derivative of the reduced spreading pressure log(1 + √(g·v)) equals half the coverage. -/
theorem dissociative_pressure_mul_deriv_spreading_eq_half_coverage (g v : ℝ) (hg : 0 < g) (hv : 0 < v) :
    v * deriv (fun v ↦ log (1 + √(g * v))) v = 1 / 2 * √(g * v) / (1 + √(g * v)) := by
  have hder : HasDerivAt (fun v ↦ log (1 + √(g * v))) _ v :=
    ((((hasDerivAt_id' _).const_mul g).sqrt (by positivity)).const_add 1).log (by positivity)
  rw [hder.deriv]
  grind

end LangmuirSpreadingPressureAndCoverageOf
